import Mathlib

/-!
# Residual volume of a gas void trapped in resin between parallel plates

Liquid resin traps a circular void of isothermal ideal gas, fixed in amount, between rigid parallel plates with gap hh, small against the void's radius. The incompressible resin, at ambient pressure paa, has surface tension gg and contact angle tt; gravity is neglected. The void has volume Vv and was sealed at volume Vz and pressure pss. The capillary pressure is pcs = 2·gg·cos(tt)/hh. Neglecting the rim's in-plane curvature, the equilibrium residual fraction Vv/Vz is fs = pss/(paa + pcs), and es = pcs/(paa + pcs) is the capillary share of the final gas pressure. Factors ks, ka, kc multiply pss, paa, pcs; uu parametrises a ratio 1/(1 + uu) of new to old residual fraction. The meniscus cross-section is a circular arc of radius rr and half-angle ph. In the last theorem kc instead denotes the rim energy per unit length divided by gg·hh.
-/

open Real

namespace ResidualVolumeOfAGasVoid

/-- The free energy made up of the work against the ambient pressure, the isothermal gas term and the energy of the dry walls has the derivative paa + pcs − pss·Vz/Vv with respect to the void volume. -/
theorem free_energy_volume_derivative (Vv Vz pss paa gg hh tt pcs : ℝ) (hVv : 0 < Vv) (hVz : 0 < Vz) (hpss : 0 < pss)
    (hpaa : 0 < paa) (hgg : 0 < gg) (hhh : 0 < hh) (htt : 0 < tt)
    (epcs : pcs = 2 * gg * cos tt / hh) :
    deriv (fun Vv ↦ paa * Vv - pss * Vz * log (Vv / Vz) + gg * cos tt * 2 * Vv / hh) Vv = paa + pcs - pss * Vz / Vv := by
  subst epcs
  have hder : HasDerivAt (fun Vv ↦ paa * Vv - pss * Vz * log (Vv / Vz) + gg * cos tt * 2 * Vv / hh) _ Vv :=
    (((hasDerivAt_id' _).const_mul paa).fun_sub ((((hasDerivAt_id' _).div_const Vz).log (by positivity)).const_mul (pss * Vz))).fun_add (((hasDerivAt_id' _).const_mul (gg * cos tt * 2)).div_const hh)
  rw [hder.deriv]
  field_simp
  ring

/-- The logarithmic derivative of the residual fraction with respect to the sealing pressure, ∂ln fs/∂ln pss, equals 1. -/
theorem log_sensitivity_to_sealing_pressure_eq_one (pss paa gg hh tt : ℝ) (hpss : 0 < pss) (hpaa : 0 < paa) (hgg : 0 < gg) (hhh : 0 < hh)
    (htt : 0 < tt) (hne : paa + 2 * gg * cos tt / hh ≠ 0) :
    pss * deriv (fun pss ↦ log (pss / (paa + 2 * gg * cos tt / hh))) pss = 1 := by
  have hder : HasDerivAt (fun pss ↦ log (pss / (paa + 2 * gg * cos tt / hh))) _ pss :=
    ((hasDerivAt_id' _).div_const (paa + 2 * gg * cos tt / hh)).log (by positivity)
  rw [hder.deriv]
  grind

/-- At fixed sealing pressure, the logarithmic derivative of the residual fraction with respect to the ambient pressure, ∂ln fs/∂ln paa, equals −(1 − es). -/
theorem log_sensitivity_to_ambient_pressure (pss paa gg hh tt pcs es : ℝ) (hpss : 0 < pss) (hpaa : 0 < paa) (hgg : 0 < gg)
    (hhh : 0 < hh) (htt : 0 < tt) (hne : paa + pcs ≠ 0)
    (hne1 : paa + 2 * gg * cos tt / hh ≠ 0) (epcs : pcs = 2 * gg * cos tt / hh)
    (ees : es = pcs / (paa + pcs)) :
    paa * deriv (fun paa ↦ log (pss / (paa + 2 * gg * cos tt / hh))) paa = -(1 - es) := by
  subst ees epcs
  have hder : HasDerivAt (fun paa ↦ log (pss / (paa + 2 * gg * cos tt / hh))) _ paa :=
    ((hasDerivAt_const _ pss).fun_div ((hasDerivAt_id' _).add_const (2 * gg * cos tt / hh)) hne1).log (by positivity)
  rw [hder.deriv]
  grind

/-- At fixed contact angle, the logarithmic derivative of the residual fraction with respect to the surface tension, ∂ln fs/∂ln gg, equals −es. -/
theorem log_sensitivity_to_surface_tension_eq_neg_capillary_share (pss paa gg hh tt pcs es : ℝ) (hpss : 0 < pss) (hpaa : 0 < paa) (hgg : 0 < gg)
    (hhh : 0 < hh) (htt : 0 < tt) (hne : paa + pcs ≠ 0)
    (hne1 : paa + 2 * gg * cos tt / hh ≠ 0) (epcs : pcs = 2 * gg * cos tt / hh)
    (ees : es = pcs / (paa + pcs)) :
    gg * deriv (fun gg ↦ log (pss / (paa + 2 * gg * cos tt / hh))) gg = -es := by
  subst ees epcs
  have hder : HasDerivAt (fun gg ↦ log (pss / (paa + 2 * gg * cos tt / hh))) _ gg :=
    ((hasDerivAt_const _ pss).fun_div (((((hasDerivAt_id' _).const_mul 2).mul_const (cos tt)).div_const hh).const_add paa) hne1).log (by positivity)
  rw [hder.deriv]
  field_simp
  ring

/-- The logarithmic derivative of the residual fraction with respect to the gap, ∂ln fs/∂ln hh, equals the capillary share es. -/
theorem log_sensitivity_to_gap_eq_capillary_share (pss paa gg hh tt pcs es : ℝ) (hpss : 0 < pss) (hpaa : 0 < paa) (hgg : 0 < gg)
    (hhh : 0 < hh) (htt : 0 < tt) (hne : paa + pcs ≠ 0)
    (hne1 : paa + 2 * gg * cos tt / hh ≠ 0) (epcs : pcs = 2 * gg * cos tt / hh)
    (ees : es = pcs / (paa + pcs)) :
    hh * deriv (fun hh ↦ log (pss / (paa + 2 * gg * cos tt / hh))) hh = es := by
  subst ees epcs
  have hder : HasDerivAt (fun hh ↦ log (pss / (paa + 2 * gg * cos tt / hh))) _ hh :=
    ((hasDerivAt_const _ pss).fun_div (((hasDerivAt_const _ (2 * gg * cos tt)).fun_div (hasDerivAt_id' _) (by positivity)).const_add paa) hne1).log (by positivity)
  rw [hder.deriv]
  field_simp
  ring

/-- Multiplying the sealing, ambient and capillary pressures by ks, ka and kc multiplies the residual fraction by ks/((1 − es)·ka + es·kc). -/
theorem residual_fraction_ratio_under_pressure_scaling (pss paa gg hh ks ka kc tt pcs es fs : ℝ) (hpss : 0 < pss) (hpaa : 0 < paa)
    (hgg : 0 < gg) (hhh : 0 < hh) (hks : 0 < ks) (hka : 0 < ka) (hkc : 0 < kc) (htt : 0 < tt)
    (hne : paa + pcs ≠ 0) (hne1 : fs ≠ 0) (hne2 : ka * paa + kc * pcs ≠ 0)
    (hne3 : (1 - es) * ka + es * kc ≠ 0) (epcs : pcs = 2 * gg * cos tt / hh)
    (ees : es = pcs / (paa + pcs)) (efs : fs = pss / (paa + pcs)) :
    ks * pss / (ka * paa + kc * pcs) / fs = ks / ((1 - es) * ka + es * kc) := by
  subst efs ees epcs
  grind

/-- For positive uu, the relative change 1/(1 + uu) − 1 lies above its linear estimate −uu by uu²/(1 + uu). -/
theorem error_of_linear_estimate_of_relative_change (uu : ℝ) (huu : 0 < uu) :
    1 / (1 + uu) - 1 + uu = uu ^ 2 / (1 + uu) := by
  field_simp
  ring

/-- Per unit length of rim, the surface energy 2·gg·rr·ph of the meniscus arc, less the wall energy gg·rr·(ph − sin ph·cos ph) overcounted for the bulging segment, equals gg times the gap 2·rr·sin ph times the coefficient (ph/sin ph + cos ph)/2. -/
theorem net_rim_energy_per_unit_length (gg rr ph : ℝ) (hgg : 0 < gg) (hrr : 0 < rr) (hph : 0 < ph) (hne : sin ph ≠ 0) :
    2 * gg * rr * ph - gg * rr * (ph - sin ph * cos ph) = gg * (2 * rr * sin ph) * (ph / sin ph + cos ph) / 2 := by
  field_simp
  ring

/-- For a void of radius R = √(Vv/(π·hh)) with rim energy kc·gg·hh per unit length, the derivative of the total rim energy 2π·R·kc·gg·hh with respect to the volume is kc·gg/R. -/
theorem rim_energy_volume_derivative (Vv gg hh kc : ℝ) (hVv : 0 < Vv) (hgg : 0 < gg) (hhh : 0 < hh) (hkc : 0 < kc) :
    deriv (fun Vv ↦ 2 * π * √(Vv / (π * hh)) * kc * gg * hh) Vv = kc * gg / √(Vv / (π * hh)) := by
  have hder : HasDerivAt (fun Vv ↦ 2 * π * √(Vv / (π * hh)) * kc * gg * hh) _ Vv :=
    ((((((hasDerivAt_id' _).div_const (π * hh)).sqrt (by positivity)).const_mul (2 * π)).mul_const kc).mul_const gg).mul_const hh
  rw [hder.deriv]
  field_simp

end ResidualVolumeOfAGasVoid
